import Mathlib

/-!
# Critical charge of a resistively restored node hit by an exponential current pulse

A memory node of constant capacitance Cn is held at the supply voltage through a load resistance Rs, its only restoring path. From time t = 0, a strike removes charge with the current (Q/tau)·exp(−t/tau), where Q is the total collected charge and tau the pulse decay time. The cell flips if the excursion v, the drop below the supply voltage, exceeds the tolerated value Vm. The ratio of time constants is rs = tau/(Rs·Cn). All parameters are positive, and rs ≠ 1.

Kirchhoff's current law with v(0) = 0 gives v(t) = (Q/Cn)·(exp(−t/tau) − exp(−t/(Rs·Cn)))/(rs − 1). Setting its peak equal to Vm gives the critical charge Qc, with ln Qc = ln Cn + ln Vm + rs·ln(rs)/(rs − 1). The theorems take these two expressions as given; log denotes the natural logarithm.
-/

open Real

namespace CriticalChargeOfAResistivelyRestored

/-- The expression for the voltage excursion v(t) is zero at t = 0, the moment of the strike. -/
theorem excursion_vanishes_at_time_zero (tau Rs Cn Q : ℝ) (htau : 0 < tau) (hRs : 0 < Rs) (hCn : 0 < Cn) (hQ : 0 < Q)
    (hne : tau / (Rs * Cn) - 1 ≠ 0) :
    Q / Cn * (exp ((-0) / tau) - exp ((-0) / (Rs * Cn))) / (tau / (Rs * Cn) - 1) = 0 := by
  ring

/-- At fixed tau, Cn and Vm, the logarithmic sensitivity of the critical charge to the load resistance, Rs·∂(ln Qc)/∂Rs, equals −rs·(rs − 1 − ln rs)/(rs − 1)². -/
theorem log_sensitivity_of_critical_charge_to_load_resistance (tau Rs Cn Vm rs : ℝ) (htau : 0 < tau) (hRs : 0 < Rs) (hCn : 0 < Cn) (hVm : 0 < Vm)
    (hne : tau / (Rs * Cn) - 1 ≠ 0) (hne1 : (rs - 1) ^ 2 ≠ 0) (ers : rs = tau / (Rs * Cn)) :
    Rs * deriv (fun Rs ↦ log Cn + log Vm + tau / (Rs * Cn) * log (tau / (Rs * Cn)) / (tau / (Rs * Cn) - 1)) Rs = (-rs) * (rs - 1 - log rs) / (rs - 1) ^ 2 := by
  subst ers
  have hder : HasDerivAt (fun Rs ↦ log Cn + log Vm + tau / (Rs * Cn) * log (tau / (Rs * Cn)) / (tau / (Rs * Cn) - 1)) _ Rs :=
    ((((hasDerivAt_const _ tau).fun_div ((hasDerivAt_id' _).mul_const Cn) (by positivity)).fun_mul (((hasDerivAt_const _ tau).fun_div ((hasDerivAt_id' _).mul_const Cn) (by positivity)).log (by positivity))).fun_div (((hasDerivAt_const _ tau).fun_div ((hasDerivAt_id' _).mul_const Cn) (by positivity)).sub_const 1) hne).const_add (log Cn + log Vm)
  rw [hder.deriv]
  field_simp
  ring

end CriticalChargeOfAResistivelyRestored
